import Mathlib

/-!
# The even block of the Hückel determinant of fulvene

In the Hückel model of fulvene, six carbon atoms carry orthonormal p orbitals φ₁, …, φ₆, with diagonal energy α and coupling β < 0 between bonded atoms. Atoms 1 to 5 form the ring, and atom 6 is bonded to atom 5. The dimensionless variable x gives the energy as E = α + xβ. The theorems assume x > 0, the bonding range.

A mirror exchanges 1↔4 and 2↔3, splitting the adjacency matrix into a 4×4 even block A₊ and a 2×2 odd block. In the basis (φ₂+φ₃)/√2, (φ₁+φ₄)/√2, φ₅, φ₆, the block A₊ is tridiagonal, with diagonal 1, 0, 0, 0 and off-diagonal 1, √2, 1. The leading minors of xI − A₊ are Δ₁ = x − 1, Δ₂ = x² − x − 1, Δ₃ and Δ₄. Peven denotes Δ₄ = det(xI − A₊), supplied by hypothesis as an explicit quartic.
-/

open Real

namespace TheEvenBlockOfTheH

/-- For x > 0, the expression xΔ₂ − 2Δ₁ for the third leading minor of the even block equals x³ − x² − 3x + 2. -/
theorem even_block_third_minor_expansion (x : ℝ) (hx : 0 < x) :
    x * (x ^ 2 - x - 1) - 2 * (x - 1) = x ^ 3 - x ^ 2 - 3 * x + 2 := by
  ring

/-- For x > 0, the expression xΔ₃ − Δ₂, with Δ₃ = x³ − x² − 3x + 2, equals the even-block polynomial Peven = x⁴ − x³ − 4x² + 3x + 1. -/
theorem minor_recurrence_gives_even_block_polynomial (x Peven : ℝ) (hx : 0 < x) (ePeven : Peven = x ^ 4 - x ^ 3 - 4 * x ^ 2 + 3 * x + 1) :
    x * (x ^ 3 - x ^ 2 - 3 * x + 2) - (x ^ 2 - x - 1) = Peven := by
  subst ePeven
  ring

/-- For x > 0, the even-block polynomial Peven = x⁴ − x³ − 4x² + 3x + 1 factorises as (x − 1)(x³ − 4x − 1). -/
theorem even_block_polynomial_factorisation (x Peven : ℝ) (hx : 0 < x) (ePeven : Peven = x ^ 4 - x ^ 3 - 4 * x ^ 2 + 3 * x + 1) :
    Peven = (x - 1) * (x ^ 3 - 4 * x - 1) := by
  subst ePeven
  ring

end TheEvenBlockOfTheH
